import Mathlib

/-!
# Core-hole clock: sensitivity of the charge-transfer time to the normal Auger fraction

An X-ray photon lifts a sulfur 1s electron of MoS₂ into an empty level on the same atom. The electron either is still there when the core hole decays (Raman line) or has already left (normal Auger line). The variable x is the area of the normal line divided by the sum of both line areas.

The premises are that the photon excites only the level on the atom, that the hole decays and the electron leaves at constant rates, and that the electron does not return. The hole's total and Auger decay rates do not depend on where the electron is, the electron stays in place after the decay, and both lines are detected with equal efficiency. Then x/(1 − x) is the area ratio of normal to Raman line, and (1 − x)/x is the charge-transfer time divided by the core-hole lifetime.
-/

open Real

namespace CoreHoleClockSensitivityOfThe

/-- The derivative with respect to x of the charge-transfer time in units of the core-hole lifetime, (1 − x)/x, divided by this quantity itself, is −1/(x(1 − x)). -/
theorem log_deriv_transfer_time_wrt_normal_fraction (x : ℝ) (hx : 0 < x) (hne : (1 - x) / x ≠ 0) (hne1 : x * (1 - x) ≠ 0) :
    deriv (fun x ↦ (1 - x) / x) x / ((1 - x) / x) = (-1) / (x * (1 - x)) := by
  have hder : HasDerivAt (fun x ↦ (1 - x) / x) _ x :=
    ((hasDerivAt_id' _).const_sub 1).fun_div (hasDerivAt_id' _) (by positivity)
  rw [hder.deriv]
  field_simp
  ring

/-- The derivative of the normal-to-Raman area ratio x/(1 − x) with respect to the normal fraction x is 1/(1 − x)². -/
theorem deriv_line_area_ratio_wrt_normal_fraction (x : ℝ) (hx : 0 < x) (hne : 1 - x ≠ 0) (hne1 : (1 - x) ^ 2 ≠ 0) :
    deriv (fun x ↦ x / (1 - x)) x = 1 / (1 - x) ^ 2 := by
  have hder : HasDerivAt (fun x ↦ x / (1 - x)) _ x :=
    (hasDerivAt_id' _).fun_div ((hasDerivAt_id' _).const_sub 1) hne
  rw [hder.deriv]
  ring

end CoreHoleClockSensitivityOfThe
